import Mathlib

/-!
# Ion trajectories behind a Coulomb shadow cone

Ions of energy E travel parallel to the line joining two atoms a distance d apart. The first atom deflects them through the potential κ/R (R: internuclear distance), in the small-angle impulse approximation. An ion with impact parameter s reaches the second atom's plane at distance s + Rr²/(4s) from the axis through the first nucleus, where Rr = 2√(κd/E) is the shadow radius. Screening over a length a multiplies the deflection by gs = (s/a)K₁(s/a), with K₁ a modified Bessel function; without screening, gs = 1. The atoms' relative transverse displacement is an isotropic Gaussian of zero mean and rms value rs per Cartesian component. The symbol rr is a distance from the axis in the second atom's plane; without screening, each rr > Rr is reached from two impact parameters, s± = (rr ± √(rr² − Rr²))/2.
-/

open Real

namespace IonTrajectoriesBehindACoulombShadow

/-- Without screening, an ion whose impact parameter is half the shadow radius reaches the second atom's plane at exactly the shadow radius Rr from the axis. -/
theorem landing_distance_at_half_shadow_radius (Rr : ℝ) (hRr : 0 < Rr) :
    Rr / 2 + Rr ^ 2 / (4 * (Rr / 2)) = Rr := by
  field_simp
  ring

/-- The two impact parameters s± that lead to a radius rr outside the shadow satisfy s₊² − s₋² = rr·√(rr² − Rr²). -/
theorem difference_of_squared_impact_parameters (Rr rr : ℝ) (hRr : 0 < Rr) (hrr : 0 < rr) :
    ((rr + √(rr ^ 2 - Rr ^ 2)) / 2) ^ 2 - ((rr - √(rr ^ 2 - Rr ^ 2)) / 2) ^ 2 = rr * √(rr ^ 2 - Rr ^ 2) := by
  ring

/-- For a deflection scaled by the screening factor gs, the squared landing distance divided by 2·rs² equals u + gs·x/2 + gs²·x²/(16u), where u = s²/(2·rs²) and x = Rr²/(2·rs²). -/
theorem screened_gaussian_exponent_expansion (s Rr rs gs : ℝ) (hs : 0 < s) (hRr : 0 < Rr) (hrs : 0 < rs) (hgs : 0 < gs) :
    (s + gs * Rr ^ 2 / (4 * s)) ^ 2 / (2 * rs ^ 2) = s ^ 2 / (2 * rs ^ 2) + gs * (Rr ^ 2 / (2 * rs ^ 2)) / 2 + gs ^ 2 * (Rr ^ 2 / (2 * rs ^ 2)) ^ 2 / (16 * s ^ 2 / (2 * rs ^ 2)) := by
  field_simp
  ring

end IonTrajectoriesBehindACoulombShadow
